import Mathlib

/-!
# Bulk silicon loss up to the SiCl₂ desorption peak in a linear temperature ramp

A chlorinated silicon surface is heated at a constant ramp rate β. SiCl₂ desorbs by first-order kinetics with activation energy E_des and prefactor ν. Bulk silicon leaves at the rate ν·exp(−E_O/(kT)) per site, where E_O > E_des and k is Boltzmann's constant. The SiCl₂ desorption rate peaks at the temperature T_p, where ν/β = (E_des/(kT_p²))·exp(E_des/(kT_p)). For E_O ≫ kT_p and a ramp starting far enough below T_p, the bulk loss up to the peak is approximately L_p = (E_des/E_O)·exp(−(E_O−E_des)/(kT_p)) monolayers.

In the first theorem, T is the temperature and a = E_O/k. In the second, y = T_p, a = E_des/k and b = E_O/k. Up to additive constants independent of y, −(b−a)/y is ln L_p, and 2·log y − a/y is ln β as given by the peak condition.
-/

open Real

namespace BulkSiliconLossUpToThe

/-- For positive T and a, the Boltzmann factor exp(−a/T) of the bulk loss rate equals the temperature derivative of (T²/a)·exp(−a/T) minus (2T/a)·exp(−a/T). -/
theorem boltzmann_factor_eq_derivative_minus_remainder (T a : ℝ) (hT : 0 < T) (ha : 0 < a) :
    deriv (fun T ↦ T ^ 2 / a * exp ((-a) / T)) T - 2 * T / a * exp ((-a) / T) = exp ((-a) / T) := by
  have hder : HasDerivAt (fun T ↦ T ^ 2 / a * exp ((-a) / T)) _ T :=
    (((hasDerivAt_id' _).fun_pow 2).div_const a).fun_mul ((hasDerivAt_const _ (-a)).fun_div (hasDerivAt_id' _) (by positivity)).exp
  rw [hder.deriv]
  field_simp
  ring

/-- For positive a, b and y, the derivative of ln L_p with respect to the peak temperature, divided by that of ln β (assumed nonzero), equals (b − a)/(a + 2y), that is, (E_O − E_des)/(E_des + 2kT_p). -/
theorem log_slope_of_peak_loss_versus_ramp_rate (a b y : ℝ) (ha : 0 < a) (hb : 0 < b) (hy : 0 < y)
    (hne : deriv (fun y ↦ 2 * log y - a / y) y ≠ 0) :
    deriv (fun y ↦ (-(b - a)) / y) y / deriv (fun y ↦ 2 * log y - a / y) y = (b - a) / (a + 2 * y) := by
  have hder1 : HasDerivAt (fun y ↦ (-(b - a)) / y) _ y :=
    (hasDerivAt_const _ (-(b - a))).fun_div (hasDerivAt_id' _) (by positivity)
  have hder2 : HasDerivAt (fun y ↦ 2 * log y - a / y) _ y :=
    (((hasDerivAt_id' _).log (by positivity)).const_mul 2).fun_sub ((hasDerivAt_const _ a).fun_div (hasDerivAt_id' _) (by positivity))
  rw [hder1.deriv, hder2.deriv]
  grind

end BulkSiliconLossUpToThe
